import Mathlib

/-!
# Cryotrapping of hydrogen in a growing carbon dioxide frost

A carbon dioxide frost has Nv sites per unit area. Carbon dioxide condenses randomly with flux Jv and does not evaporate. Hydrogen striking an empty site sticks with probability sg. While exposed, it desorbs at rate kd = 1/tv, where tv is its mean residence time on a non-growing surface, or is permanently buried by one carbon dioxide molecule at rate kb = Jv/Nv. The total rate is Gam = kb + kd. At time t after a single impact at low coverage, pE, pB and pG are the probabilities that the molecule is exposed, buried or back in the gas.

Under a steady incident hydrogen flux Fv, ths is the steady-state fraction of sites holding exposed hydrogen; occupied sites reflect further hydrogen, and burial leaves an empty site. The expressions for pE, pB, pG and ths are taken as hypotheses.
-/

open Real

namespace CryotrappingOfHydrogenInAGrowing

/-- The exposed probability pE = sg·exp(−Gam·t) has time derivative −(kb + kd)·pE. -/
theorem exposed_probability_decays_at_total_rate (kb kd t sg Gam pE : ℝ) (hkb : 0 < kb) (hkd : 0 < kd) (ht : 0 < t) (hsg : 0 < sg)
    (eGam : Gam = kb + kd) (epE : pE = sg * exp ((-Gam) * t)) :
    deriv (fun t ↦ sg * exp ((-(kb + kd)) * t)) t = (-(kb + kd)) * pE := by
  subst epE eGam
  have hder : HasDerivAt (fun t ↦ sg * exp ((-(kb + kd)) * t)) _ t :=
    ((hasDerivAt_id' _).const_mul (-(kb + kd))).exp.const_mul sg
  rw [hder.deriv]
  ring

/-- The buried probability sg·kb/(kb + kd)·(1 − exp(−(kb + kd)·t)) has time derivative kb·pE. -/
theorem buried_probability_grows_at_burial_rate (kb kd t sg Gam pE : ℝ) (hkb : 0 < kb) (hkd : 0 < kd) (ht : 0 < t) (hsg : 0 < sg)
    (eGam : Gam = kb + kd) (epE : pE = sg * exp ((-Gam) * t)) :
    deriv (fun t ↦ sg * kb / (kb + kd) * (1 - exp ((-(kb + kd)) * t))) t = kb * pE := by
  subst epE eGam
  have hder : HasDerivAt (fun t ↦ sg * kb / (kb + kd) * (1 - exp ((-(kb + kd)) * t))) _ t :=
    (((hasDerivAt_id' _).const_mul (-(kb + kd))).exp.const_sub 1).const_mul (sg * kb / (kb + kd))
  rw [hder.deriv]
  field_simp

/-- The probability of being back in the gas, 1 − sg + sg·kd/(kb + kd)·(1 − exp(−(kb + kd)·t)), has time derivative kd·pE. -/
theorem gas_probability_grows_at_desorption_rate (kb kd t sg Gam pE : ℝ) (hkb : 0 < kb) (hkd : 0 < kd) (ht : 0 < t) (hsg : 0 < sg)
    (eGam : Gam = kb + kd) (epE : pE = sg * exp ((-Gam) * t)) :
    deriv (fun t ↦ 1 - sg + sg * kd / (kb + kd) * (1 - exp ((-(kb + kd)) * t))) t = kd * pE := by
  subst epE eGam
  have hder : HasDerivAt (fun t ↦ 1 - sg + sg * kd / (kb + kd) * (1 - exp ((-(kb + kd)) * t))) _ t :=
    ((((hasDerivAt_id' _).const_mul (-(kb + kd))).exp.const_sub 1).const_mul (sg * kd / (kb + kd))).const_add (1 - sg)
  rw [hder.deriv]
  field_simp

/-- At the moment of impact, t = 0, the expression for the exposed probability equals the sticking probability sg. -/
theorem initial_exposed_probability_eq_sticking_probability (kb kd sg : ℝ) (hkb : 0 < kb) (hkd : 0 < kd) (hsg : 0 < sg) :
    sg * exp ((-(kb + kd)) * 0) = sg := by
  norm_num

/-- At any time after the impact, the probabilities of being exposed, buried and back in the gas add up to 1. -/
theorem state_probabilities_sum_to_one (kb kd t sg Gam pB pE pG : ℝ) (hkb : 0 < kb) (hkd : 0 < kd) (ht : 0 < t) (hsg : 0 < sg)
    (eGam : Gam = kb + kd) (epB : pB = sg * kb / Gam * (1 - exp ((-Gam) * t)))
    (epE : pE = sg * exp ((-Gam) * t))
    (epG : pG = 1 - sg + sg * kd / Gam * (1 - exp ((-Gam) * t))) :
    pE + pB + pG = 1 := by
  subst epG epE epB eGam
  field_simp
  ring

/-- With burial rate kb = Jv/Nv and desorption rate kd = 1/tv, the single-molecule capture probability sg·kb/(kb + kd) equals sg·Jv·tv/(Nv + Jv·tv). -/
theorem capture_probability_in_terms_of_flux_and_residence_time (sg Jv Nv tv : ℝ) (hsg : 0 < sg) (hJv : 0 < Jv) (hNv : 0 < Nv) (htv : 0 < tv) :
    sg * (Jv / Nv) / (Jv / Nv + 1 / tv) = sg * Jv * tv / (Nv + Jv * tv) := by
  field_simp
  ring

/-- At the coverage ths = sg·Fv·tv/(Nv + Jv·tv + sg·Fv·tv), the sticking flux sg·Fv·(1 − ths) equals the desorbing flux Nv·ths/tv plus the buried flux Jv·ths. -/
theorem steady_coverage_balances_sticking_with_desorption_and_burial (sg Jv Nv tv Fv ths : ℝ) (hsg : 0 < sg) (hJv : 0 < Jv) (hNv : 0 < Nv) (htv : 0 < tv)
    (hFv : 0 < Fv) (eths : ths = sg * Fv * tv / (Nv + Jv * tv + sg * Fv * tv)) :
    sg * Fv * (1 - ths) = Nv * ths / tv + Jv * ths := by
  subst eths
  field_simp
  ring

/-- At the steady-state coverage, the buried fraction Jv·ths/Fv of the incident hydrogen flux equals the fraction of empty sites, 1 − ths, times the single-molecule capture probability sg·Jv·tv/(Nv + Jv·tv). -/
theorem captured_fraction_eq_empty_fraction_mul_capture_probability (sg Jv Nv tv Fv ths : ℝ) (hsg : 0 < sg) (hJv : 0 < Jv) (hNv : 0 < Nv) (htv : 0 < tv)
    (hFv : 0 < Fv) (eths : ths = sg * Fv * tv / (Nv + Jv * tv + sg * Fv * tv)) :
    Jv * ths / Fv = (1 - ths) * sg * Jv * tv / (Nv + Jv * tv) := by
  subst eths
  field_simp
  ring

end CryotrappingOfHydrogenInAGrowing
